import Mathlib

/-!
# Tilt growth and pulse overdrive in a spin-torque logic bit

A perpendicular macrospin bit is written by a rectangular current pulse I = z·Ic, where Ic is the critical current and z the overdrive (z > 1 for writing). The model is linear in the tilt and omits thermal torque during the pulse. The transverse components x, y of the tilt θ = √(x² + y²) obey dx/dt = g·x − w·y and dy/dt = g·y + w·x. Here t is time, w the angular precession frequency and g = (z − 1)/τD the growth rate, with damping time τD. For initial tilt r and initial phase p, xs = r·exp(g·t)·cos(w·t + p) and ys = r·exp(g·t)·sin(w·t + p) are the components at time t; r, g, w, t and p are taken positive. At fixed error probability the pulse length is proportional to 1/(z − 1), so at constant resistance the Joule energy is proportional to z²/(z − 1).
-/

open Real

namespace TiltGrowthAndPulseOverdriveIn

/-- The x component of the growing spiral, r·exp(g·t)·cos(w·t + p), has time derivative g·xs − w·ys. -/
theorem spiral_satisfies_x_equation_of_motion (r g w t p xs ys : ℝ) (hr : 0 < r) (hg : 0 < g) (hw : 0 < w) (ht : 0 < t) (hp : 0 < p)
    (exs : xs = r * exp (g * t) * cos (w * t + p))
    (eys : ys = r * exp (g * t) * sin (w * t + p)) :
    deriv (fun t ↦ r * exp (g * t) * cos (w * t + p)) t = g * xs - w * ys := by
  subst eys exs
  have hder : HasDerivAt (fun t ↦ r * exp (g * t) * cos (w * t + p)) _ t :=
    (((hasDerivAt_id' _).const_mul g).exp.const_mul r).fun_mul (((hasDerivAt_id' _).const_mul w).add_const p).cos
  rw [hder.deriv]
  ring

/-- The y component of the growing spiral, r·exp(g·t)·sin(w·t + p), has time derivative g·ys + w·xs. -/
theorem spiral_satisfies_y_equation_of_motion (r g w t p xs ys : ℝ) (hr : 0 < r) (hg : 0 < g) (hw : 0 < w) (ht : 0 < t) (hp : 0 < p)
    (exs : xs = r * exp (g * t) * cos (w * t + p))
    (eys : ys = r * exp (g * t) * sin (w * t + p)) :
    deriv (fun t ↦ r * exp (g * t) * sin (w * t + p)) t = g * ys + w * xs := by
  subst eys exs
  have hder : HasDerivAt (fun t ↦ r * exp (g * t) * sin (w * t + p)) _ t :=
    (((hasDerivAt_id' _).const_mul g).exp.const_mul r).fun_mul (((hasDerivAt_id' _).const_mul w).add_const p).sin
  rw [hder.deriv]
  ring

/-- Along the spiral, the squared tilt xs² + ys² has time derivative 2·g·(xs² + ys²), whatever the precession frequency w. -/
theorem squared_tilt_grows_at_rate_two_g (r g w t p xs ys : ℝ) (hr : 0 < r) (hg : 0 < g) (hw : 0 < w) (ht : 0 < t) (hp : 0 < p)
    (exs : xs = r * exp (g * t) * cos (w * t + p))
    (eys : ys = r * exp (g * t) * sin (w * t + p)) :
    deriv (fun t ↦ (r * exp (g * t) * cos (w * t + p)) ^ 2 + (r * exp (g * t) * sin (w * t + p)) ^ 2) t = 2 * g * (xs ^ 2 + ys ^ 2) := by
  subst eys exs
  have hder : HasDerivAt (fun t ↦ (r * exp (g * t) * cos (w * t + p)) ^ 2 + (r * exp (g * t) * sin (w * t + p)) ^ 2) _ t :=
    (((((hasDerivAt_id' _).const_mul g).exp.const_mul r).fun_mul (((hasDerivAt_id' _).const_mul w).add_const p).cos).fun_pow 2).fun_add (((((hasDerivAt_id' _).const_mul g).exp.const_mul r).fun_mul (((hasDerivAt_id' _).const_mul w).add_const p).sin).fun_pow 2)
  rw [hder.deriv]
  ring

/-- For a positive overdrive z ≠ 1, the factor z²/(z − 1) in the Joule energy equals 4 + (z − 2)²/(z − 1). -/
theorem energy_factor_eq_four_plus_remainder (z : ℝ) (hz : 0 < z) (hne : z - 1 ≠ 0) :
    z ^ 2 / (z - 1) = 4 + (z - 2) ^ 2 / (z - 1) := by
  field_simp
  ring

end TiltGrowthAndPulseOverdriveIn
